import Mathlib

/-!
# Special k-points in a face-centred cubic crystal: mesh counting and the mean-value point

Brillouin-zone averages in a face-centred cubic crystal (lattice constant a, 48 point-group operations) are approximated using special points k = (2π/a)(x, y, z).

In the first theorem, s is the order of a shifted mesh. For even s, the identity fixes all 4s³ points, six diagonal mirrors 2s² each, eight threefold rotations s each, and other operations none. These counts are taken as given.

A110 is the average of exp(ik·R) over the star (symmetry orbit) of R = (a/2)(1,1,0), written through cosine products. sym2 is the sum of pairwise products of cos(πx), cos(πy), cos(πz). At the mean-value point, the averages over stars 110 and 200 vanish, so sym2 = 0 and the cosines' sum, chosen positive, is eone = √(3/2). The cosines then solve s²(eone − s) = −(their product); in the last theorem, s is this cubic's variable.
-/

open Real

namespace SpecialKPointsInAFace

/-- For s > 0, the Burnside expression (4s³ + 6·2s² + 8s)/48, which counts the irreducible points of a shifted mesh of even order s, equals s(s + 1)(s + 2)/12. -/
theorem burnside_count_of_shifted_mesh_factorises (s : ℝ) (hs : 0 < s) :
    (4 * s ^ 3 + 6 * 2 * s ^ 2 + 8 * s) / 48 = s * (s + 1) * (s + 2) / 12 := by
  ring

/-- The star function A110, written as the mean of the cosine products over the six permutations of the indices (1, 1, 0), equals one third of sym2, the sum of the pairwise products of cos(πx), cos(πy) and cos(πz). -/
theorem star_110_function_eq_third_of_pairwise_cosine_sum (x y z A110 sym2 : ℝ)
    (eA110 : A110 = (cos (π * x * 1) * cos (π * y * 1) * cos (π * z * 0) + cos (π * x * 1) * cos (π * y * 0) * cos (π * z * 1) + cos (π * x * 1) * cos (π * y * 1) * cos (π * z * 0) + cos (π * x * 1) * cos (π * y * 0) * cos (π * z * 1) + cos (π * x * 0) * cos (π * y * 1) * cos (π * z * 1) + cos (π * x * 0) * cos (π * y * 1) * cos (π * z * 1)) / 6)
    (esym2 : sym2 = cos (π * x) * cos (π * y) + cos (π * y) * cos (π * z) + cos (π * z) * cos (π * x)) :
    A110 = sym2 / 3 := by
  subst esym2 eA110
  simp
  ring

/-- For eone = √(3/2) and s > 0, the derivative with respect to s of the cubic s²(eone − s) equals 3s(2·eone/3 − s). -/
theorem derivative_of_mean_value_point_cubic (s eone : ℝ) (hs : 0 < s) (eeone : eone = √(3 / 2)) :
    deriv (fun s ↦ s ^ 2 * (√(3 / 2) - s)) s = 3 * s * (2 * eone / 3 - s) := by
  subst eeone
  have hder : HasDerivAt (fun s ↦ s ^ 2 * (√(3 / 2) - s)) _ s :=
    ((hasDerivAt_id' _).fun_pow 2).fun_mul ((hasDerivAt_id' _).const_sub (√(3 / 2)))
  rw [hder.deriv]
  ring

end SpecialKPointsInAFace
